import Mathlib

/-!
# Self-interstitial excess in a silicon wafer during phosphorus in-diffusion

Phosphorus diffusing into a silicon wafer through its front face releases self-interstitials, in the simplest case all at one depth a. The wafer has thickness W, and x is the depth below the front face. The self-interstitials diffuse with uniform diffusivity D and are neither created nor lost elsewhere in the bulk. Both faces hold them at their equilibrium concentration. The excess is their concentration minus the equilibrium value, and q is the net number released per area and time. ua is the steady excess at a release plane at depth a. For a constant release at depth a that starts at time zero without any excess, t is the time since the start and bn is the coefficient of sin(nπx/W) in the sine series of the excess, with n the number of the term. Fluxes count as positive towards larger x.
-/

open Real

namespace SelfInterstitialExcessInASilicon

/-- For the two linear pieces of the steady excess profile, the interstitial flux behind the release plane minus the flux in front of it equals the release rate q. -/
theorem flux_difference_across_release_plane_eq_release_rate (x a W D q : ℝ) (hx : 0 < x) (ha : 0 < a) (hW : 0 < W) (hD : 0 < D) (hq : 0 < q)
    (hne : W - a ≠ 0) :
    (-D) * deriv (fun x ↦ q * a * (W - a) / (W * D) * (W - x) / (W - a)) x + D * deriv (fun x ↦ q * a * (W - a) / (W * D) * x / a) x = q := by
  have hder1 : HasDerivAt (fun x ↦ q * a * (W - a) / (W * D) * (W - x) / (W - a)) _ x :=
    (((hasDerivAt_id' _).const_sub W).const_mul (q * a * (W - a) / (W * D))).div_const (W - a)
  have hder2 : HasDerivAt (fun x ↦ q * a * (W - a) / (W * D) * x / a) _ x :=
    ((hasDerivAt_id' _).const_mul (q * a * (W - a) / (W * D))).div_const a
  rw [hder1.deriv, hder2.deriv]
  field_simp
  ring

/-- When the release is spread uniformly from the front face to depth 2a, the steady excess profile has the value ua(1 − a/W) at depth 2a(1 − a/W). -/
theorem uniform_release_excess_at_peak_depth (a W D q ua : ℝ) (ha : 0 < a) (hW : 0 < W) (hD : 0 < D) (hq : 0 < q)
    (eua : ua = q * a * (W - a) / (W * D)) :
    q / D * (2 * a * (1 - a / W) * (1 - a / W) - (2 * a * (1 - a / W)) ^ 2 / (4 * a)) = ua * (1 - a / W) := by
  subst eua
  field_simp
  ring

/-- The time derivative of the sine coefficient bn equals a decay term, −D(nπ/W)² times bn, plus the constant source term (2q/W) sin(nπa/W). -/
theorem sine_coefficient_satisfies_rate_equation (a W D q t n bn : ℝ) (ha : 0 < a) (hW : 0 < W) (hD : 0 < D) (hq : 0 < q) (ht : 0 < t)
    (hn : 0 < n)
    (ebn : bn = 2 * q * sin (n * π * a / W) / (W * D * (n * π / W) ^ 2) * (1 - exp ((-D) * (n * π / W) ^ 2 * t))) :
    deriv (fun t ↦ 2 * q * sin (n * π * a / W) / (W * D * (n * π / W) ^ 2) * (1 - exp ((-D) * (n * π / W) ^ 2 * t))) t = (-D) * (n * π / W) ^ 2 * bn + 2 * q / W * sin (n * π * a / W) := by
  subst ebn
  have hder : HasDerivAt (fun t ↦ 2 * q * sin (n * π * a / W) / (W * D * (n * π / W) ^ 2) * (1 - exp ((-D) * (n * π / W) ^ 2 * t))) _ t :=
    (((hasDerivAt_id' _).const_mul ((-D) * (n * π / W) ^ 2)).exp.const_sub 1).const_mul (2 * q * sin (n * π * a / W) / (W * D * (n * π / W) ^ 2))
  rw [hder.deriv]
  field_simp
  ring

end SelfInterstitialExcessInASilicon
